import Mathlib

/-!
# Disc conditions for the band edges in the coherent potential approximation

A random alloy has one orbital per site, site energies ε_i and a species-independent hopping band in [−w, w]. In the coherent potential approximation with self-energy Σ at complex energy z, let ζ = z − Σ, let g(ζ) be the average of 1/(ζ − e) over the hopping density of states, and let K₀ = ζ − 1/g(ζ). The theorems write complex numbers by real and imaginary parts.

In the first theorem, X + iY is ζ, u + iv is A = 1/(ζ − e) for a band energy e, and d is the half-width w. In the second, X + iY is K₀, u + iv is B = 1/(z − K₀ − ε_i), and d is D, a lower bound on every |z − ε_i| with D > w. Both identities hold for arbitrary real values of these symbols.
-/

open Real

namespace DiscConditionsForTheBandEdges

/-- The difference |ζA − 1|² − w²|A|² equals (|ζ|² − w²)|A|² − 2 Re(ζA) + 1. -/
theorem hopping_disc_condition_expansion (X Y u v d : ℝ) :
    (X * u - Y * v - 1) ^ 2 + (X * v + Y * u) ^ 2 - d ^ 2 * (u ^ 2 + v ^ 2) = (X ^ 2 + Y ^ 2 - d ^ 2) * (u ^ 2 + v ^ 2) - 2 * (X * u - Y * v) + 1 := by
  ring

/-- The difference D²|B|² − |1 + K₀B|² equals (D² − |K₀|²)|B|² − 2 Re(K₀B) − 1. -/
theorem site_energy_disc_condition_expansion (X Y u v d : ℝ) :
    d ^ 2 * (u ^ 2 + v ^ 2) - (1 + X * u - Y * v) ^ 2 - (X * v + Y * u) ^ 2 = (d ^ 2 - X ^ 2 - Y ^ 2) * (u ^ 2 + v ^ 2) - 2 * (X * u - Y * v) - 1 := by
  ring

end DiscConditionsForTheBandEdges
